import Mathlib

/-!
# Screened pair interaction of ions in a simple metal

Identical ions sit in a free-electron gas and act on the electrons through a weak local pseudopotential, treated to second order. The electrons screen it in the random-phase approximation. Q is the wave number and Zs the valence of an ion. X = −χ₀ is the density response of independent electrons at Q with its sign reversed. The constant g = e²/ε₀ sets the Coulomb interaction v = g/Q². The Fourier transform of the bare potential of one ion is −g·B/Q², where B is a dimensionless factor that depends on the wave number and tends to Zs at zero wave number; w = g·B/Q² is the magnitude of this transform. The screened potential of one ion has the magnitude w/(1 + v·X).
-/

open Real

namespace ScreenedPairInteractionOfIonsIn

/-- The direct Coulomb repulsion of two ions and the electron-mediated term, both as Fourier transforms, add up to a single fraction. Its numerator contains the response X only in a product with Zs² − B². -/
theorem pair_potential_transform_eq_single_fraction (X g B Q Zs : ℝ) (hX : 0 < X) (hg : 0 < g) (hB : 0 < B) (hQ : 0 < Q) (hZs : 0 < Zs) :
    g * Zs ^ 2 / Q ^ 2 - g ^ 2 * B ^ 2 * X / (Q ^ 2 * (Q ^ 2 + g * X)) = g * (Zs ^ 2 * Q ^ 2 + g * X * (Zs ^ 2 - B ^ 2)) / (Q ^ 2 * (Q ^ 2 + g * X)) := by
  field_simp
  ring

/-- The derivative of the electron-mediated term −w²·X/(1 + v·X) with respect to X, at fixed w and v, is minus the square of the screened ion potential. -/
theorem deriv_electron_term_eq_neg_screened_potential_sq (w v X : ℝ) (hw : 0 < w) (hv : 0 < v) (hX : 0 < X) :
    deriv (fun X ↦ (-w ^ 2) * X / (1 + v * X)) X = -(w / (1 + v * X)) ^ 2 := by
  have hder : HasDerivAt (fun X ↦ (-w ^ 2) * X / (1 + v * X)) _ X :=
    ((hasDerivAt_id' _).const_mul (-w ^ 2)).fun_div (((hasDerivAt_id' _).const_mul v).const_add 1) (by positivity)
  rw [hder.deriv]
  field_simp
  ring

end ScreenedPairInteractionOfIonsIn
